import Mathlib

/-!
# Surface recombination length of self-interstitials from two marker layers

Self-interstitials (diffusivity dd) diffuse in one dimension, without creation or loss, between a planar source, which holds their concentration constant above equilibrium, and a surface at depth z = 0, which removes ks times their excess concentration per area and time. Their relative excess over equilibrium has the steady profile g·(z + dd/ks), with slope g and recombination length dd/ks. It equals p1 and p2 at the mean depths b1 and b2 of two markers between surface and source. The markers hold the same dilute dopant, which moves only as a few dopant–interstitial pairs in local equilibrium, without electric fields. Over equal anneals in the steady state their depth variances grow by v1 and v2, and that of a source-free control marker by v0. d is an oxide thickness, in the last theorem the recombination length; w is the source depth, q the wavenumber of a sinusoidal deviation.
-/

open Real

namespace SurfaceRecombinationLengthOfSelfInterstitials

/-- For the linear steady profile, the diffusivity times the slope at the surface equals ks times the relative excess there. -/
theorem steady_profile_satisfies_surface_condition (dd ks g : ℝ) (hdd : 0 < dd) (hks : 0 < ks) (hg : 0 < g) :
    dd * deriv (fun z ↦ g * (z + dd / ks)) 0 = ks * (g * (0 + dd / ks)) := by
  have hder : HasDerivAt (fun z ↦ g * (z + dd / ks)) _ 0 :=
    ((hasDerivAt_id' _).add_const (dd / ks)).const_mul g
  rw [hder.deriv]
  field_simp
  ring

/-- The relative excesses p1 and p2 at the depths b1 and b2 give the recombination length as (b2·p1 − b1·p2)/(p2 − p1). -/
theorem recombination_length_from_two_excesses (b1 b2 dd ks g p1 p2 : ℝ) (hb1 : 0 < b1) (hb2 : 0 < b2) (hdd : 0 < dd) (hks : 0 < ks)
    (hg : 0 < g) (hne : p2 - p1 ≠ 0) (ep1 : p1 = g * (b1 + dd / ks))
    (ep2 : p2 = g * (b2 + dd / ks)) :
    (b2 * p1 - b1 * p2) / (p2 - p1) = dd / ks := by
  subst ep2 ep1
  grind

/-- If both marker depths include an oxide thickness d, the two-depth formula gives the recombination length minus d. -/
theorem recombination_length_with_oxide_in_depths (b1 b2 dd ks g d p1 p2 : ℝ) (hb1 : 0 < b1) (hb2 : 0 < b2) (hdd : 0 < dd) (hks : 0 < ks)
    (hg : 0 < g) (hd : 0 < d) (hne : p2 - p1 ≠ 0) (ep1 : p1 = g * (b1 + dd / ks))
    (ep2 : p2 = g * (b2 + dd / ks)) :
    ((b2 + d) * p1 - (b1 + d) * p2) / (p2 - p1) = dd / ks - d := by
  subst ep2 ep1
  grind

/-- The derivative of the recombination length formula, written in variance gains, with respect to the gain v1 of the first marker is (b2 − b1)·(v2 − v0)/(v2 − v1)². -/
theorem deriv_recombination_length_first_marker_gain (b1 b2 v0 v1 v2 : ℝ) (hb1 : 0 < b1) (hb2 : 0 < b2) (hv0 : 0 < v0) (hv1 : 0 < v1)
    (hv2 : 0 < v2) (hne : v2 - v1 ≠ 0) (hne1 : (v2 - v1) ^ 2 ≠ 0) :
    deriv (fun v1 ↦ (b2 * (v1 - v0) - b1 * (v2 - v0)) / (v2 - v1)) v1 = (b2 - b1) * (v2 - v0) / (v2 - v1) ^ 2 := by
  have hder : HasDerivAt (fun v1 ↦ (b2 * (v1 - v0) - b1 * (v2 - v0)) / (v2 - v1)) _ v1 :=
    ((((hasDerivAt_id' _).sub_const v0).const_mul b2).sub_const (b1 * (v2 - v0))).fun_div ((hasDerivAt_id' _).const_sub v2) hne
  rw [hder.deriv]
  ring

/-- The derivative of the same formula with respect to the gain v2 of the second marker is −(b2 − b1)·(v1 − v0)/(v2 − v1)². -/
theorem deriv_recombination_length_second_marker_gain (b1 b2 v0 v1 v2 : ℝ) (hb1 : 0 < b1) (hb2 : 0 < b2) (hv0 : 0 < v0) (hv1 : 0 < v1)
    (hv2 : 0 < v2) (hne : v2 - v1 ≠ 0) (hne1 : (v2 - v1) ^ 2 ≠ 0) :
    deriv (fun v2 ↦ (b2 * (v1 - v0) - b1 * (v2 - v0)) / (v2 - v1)) v2 = (-(b2 - b1)) * (v1 - v0) / (v2 - v1) ^ 2 := by
  have hder : HasDerivAt (fun v2 ↦ (b2 * (v1 - v0) - b1 * (v2 - v0)) / (v2 - v1)) _ v2 :=
    ((((hasDerivAt_id' _).sub_const v0).const_mul b1).const_sub (b2 * (v1 - v0))).fun_div ((hasDerivAt_id' _).sub_const v1) hne
  rw [hder.deriv]
  ring

/-- The derivative of the same formula with respect to the gain v0 of the control marker is −(b2 − b1)/(v2 − v1). -/
theorem deriv_recombination_length_control_gain (b1 b2 v0 v1 v2 : ℝ) (hb1 : 0 < b1) (hb2 : 0 < b2) (hv0 : 0 < v0) (hv1 : 0 < v1)
    (hv2 : 0 < v2) (hne : v2 - v1 ≠ 0) :
    deriv (fun v0 ↦ (b2 * (v1 - v0) - b1 * (v2 - v0)) / (v2 - v1)) v0 = (-(b2 - b1)) / (v2 - v1) := by
  have hder : HasDerivAt (fun v0 ↦ (b2 * (v1 - v0) - b1 * (v2 - v0)) / (v2 - v1)) _ v0 :=
    ((((hasDerivAt_id' _).const_sub v1).const_mul b2).fun_sub (((hasDerivAt_id' _).const_sub v2).const_mul b1)).div_const (v2 - v1)
  rw [hder.deriv]
  ring

/-- For the deviation sin(q·(w − z)), which is zero at the source, the surface value minus d times the depth derivative at the surface equals sin(q·w) + q·d·cos(q·w). -/
theorem surface_expression_of_sinusoidal_deviation (d q w : ℝ) (hd : 0 < d) (hq : 0 < q) (hw : 0 < w) :
    sin (q * (w - 0)) - d * deriv (fun z ↦ sin (q * (w - z))) 0 = sin (q * w) + q * d * cos (q * w) := by
  have hder : HasDerivAt (fun z ↦ sin (q * (w - z))) _ 0 :=
    (((hasDerivAt_id' _).const_sub w).const_mul q).sin
  rw [hder.deriv]
  ring

end SurfaceRecombinationLengthOfSelfInterstitials
